import Mathlib

/-!
# Kinetic energy and mean absorption frequency of a Fröhlich polaron

An electron couples to longitudinal optical phonons of a single frequency ω (Fröhlich polaron) at zero temperature. Energies are in units of ħω, frequencies in units of ω. E₀ is the ground-state energy and α the coupling constant.

Weak coupling: E₀ = −α − Bα² is taken as given, where −B is the coefficient of α². M is the band mass, Gc the mass-independent factor in α = Gc·√M, and Am the value of α at mass M. By the Hellmann–Feynman theorem, the electron's mean kinetic energy is −M·dE₀/dM, with the phonon frequency and Gc held fixed.

Strong coupling: A is α, and B now stands for the positive coefficient in the leading energy E₀ = −B·A². The mean absorption frequency, weighted by the real part of the conductivity, is taken as −(2/3)·A·dE₀/dA, its leading form when the polaron mass tends to infinity.
-/

open Real

namespace KineticEnergyAndMeanAbsorptionFrequency

/-- For the weak-coupling energy −α − Bα², with α proportional to the square root of the band mass, the electron's kinetic energy −M·dE₀/dM equals (α + 2Bα²)/2. -/
theorem kinetic_energy_from_weak_coupling_energy (B M Gc Am : ℝ) (hB : 0 < B) (hM : 0 < M) (hGc : 0 < Gc) (eAm : Am = Gc * √M) :
    (-M) * deriv (fun M ↦ (-(Gc * √M)) - B * (Gc * √M) ^ 2) M = (Am + 2 * B * Am ^ 2) / 2 := by
  subst eAm
  have hder : HasDerivAt (fun M ↦ (-(Gc * √M)) - B * (Gc * √M) ^ 2) _ M :=
    (((hasDerivAt_id' _).sqrt (by positivity)).const_mul Gc).fun_neg.fun_sub (((((hasDerivAt_id' _).sqrt (by positivity)).const_mul Gc).fun_pow 2).const_mul B)
  rw [hder.deriv]
  field_simp
  rw [Real.sq_sqrt (by positivity)]
  ring

/-- For the strong-coupling energy −Bα², the mean absorption frequency −(2/3)·α·dE₀/dα equals 4Bα²/3. -/
theorem mean_absorption_frequency_from_strong_coupling_energy (A B : ℝ) (hA : 0 < A) (hB : 0 < B) :
    (-(2 / 3)) * A * deriv (fun A ↦ (-B) * A ^ 2) A = 4 * B * A ^ 2 / 3 := by
  have hder : HasDerivAt (fun A ↦ (-B) * A ^ 2) _ A :=
    ((hasDerivAt_id' _).fun_pow 2).const_mul (-B)
  rw [hder.deriv]
  ring

end KineticEnergyAndMeanAbsorptionFrequency
